import Mathlib

/-!
# Knight shift anomaly in a two-fluid model of a Kondo lattice

A nucleus in a Kondo lattice (modelling Al in CeAl₃) has hyperfine couplings As to conduction spins and Bs to f spins. With conduction, cross and f susceptibilities ucc, ucf, uff, the total susceptibility is χ = ucc+2·ucf+uff. The linear-response Knight shift is K = K₀+As·ucc+(As+Bs)·ucf+Bs·uff, with K₀ constant.

Let t = T/T*, where T* is the heavy fluid's onset temperature; tau is the Weiss temperature divided by T*. The model assumes a heavy-fluid fraction pf = ps·(1−t)^(3/2), zero above T*, and a logarithmic factor Lg = 1−ln t. In units of the Curie–Weiss susceptibility at T*, xl = (1+tau)/(t+tau) is the Curie–Weiss susceptibility, xc = pf·Lg that of the heavy fluid (identified with the conduction electrons), and xf = (1−pf)·xl that of the remaining local moments.

Abbreviations are ws = xc/(xc+xf), qq = Lg/xl, rhoL = pf/((1−pf)·xl) and Lam = (1−ps)(1+tau)/(ps·tau).
-/

open Real

namespace KnightShiftAnomalyInATwo

/-- The two-fluid shift As·xc + Bs·xf equals the total susceptibility xc + xf times Bs + (As − Bs)·ws, where ws is the heavy fluid's share of the susceptibility. -/
theorem shift_eq_total_susceptibility_mul_effective_coupling (As Bs t ps tau Lg pf xc xl xf ws : ℝ) (ht : 0 < t) (hps : 0 < ps) (htau : 0 < tau)
    (hne : xc + xf ≠ 0) (eLg : Lg = 1 - log t) (epf : pf = ps * (√(1 - t)) ^ 3)
    (exc : xc = pf * Lg) (exl : xl = (1 + tau) / (t + tau)) (exf : xf = (1 - pf) * xl)
    (ews : ws = xc / (xc + xf)) :
    As * xc + Bs * xf = (xc + xf) * (Bs + (As - Bs) * ws) := by
  subst ews exf exl exc epf eLg
  grind

/-- The ratio of the heavy-fluid susceptibility to that of the remaining local moments is pf·qq/(1 − pf). -/
theorem heavy_to_local_susceptibility_ratio (t ps tau pf Lg qq xc xl xf : ℝ) (ht : 0 < t) (hps : 0 < ps) (htau : 0 < tau)
    (hne : xf ≠ 0) (hne1 : 1 - pf ≠ 0) (epf : pf = ps * (√(1 - t)) ^ 3)
    (eLg : Lg = 1 - log t) (eqq : qq = Lg * (t + tau) / (1 + tau)) (exc : xc = pf * Lg)
    (exl : xl = (1 + tau) / (t + tau)) (exf : xf = (1 - pf) * xl) :
    xc / xf = pf * qq / (1 - pf) := by
  subst exf exl exc eqq eLg epf
  field_simp

/-- For t > 0, the derivative of t·(1 − ln t) with respect to the reduced temperature t is −ln t. -/
theorem deriv_temperature_mul_log_factor (t : ℝ) (ht : 0 < t) :
    deriv (fun t ↦ t * (1 - log t)) t = -log t := by
  have hder : HasDerivAt (fun t ↦ t * (1 - log t)) _ t :=
    (hasDerivAt_id' _).fun_mul (((hasDerivAt_id' _).log (by positivity)).const_sub 1)
  rw [hder.deriv]
  field_simp
  ring

/-- The ratio xc/xf of heavy-fluid to local-moment susceptibility is the logarithmic factor Lg times the prefactor rhoL = pf/(1 − pf)·(t + tau)/(1 + tau). -/
theorem susceptibility_ratio_eq_log_factor_mul_prefactor (t ps tau Lg pf rhoL xc xl xf : ℝ) (ht : 0 < t) (hps : 0 < ps) (htau : 0 < tau)
    (hne : 1 - pf ≠ 0) (hne1 : xf ≠ 0) (eLg : Lg = 1 - log t)
    (epf : pf = ps * (√(1 - t)) ^ 3) (erhoL : rhoL = pf / (1 - pf) * (t + tau) / (1 + tau))
    (exc : xc = pf * Lg) (exl : xl = (1 + tau) / (t + tau)) (exf : xf = (1 - pf) * xl) :
    xc / xf = Lg * rhoL := by
  subst exf exl exc erhoL epf eLg
  field_simp

/-- For tau > 0 and positive ps ≠ 1, the prefactor rhoL of the logarithm in xc/xf takes the value 1/Lam at t = 0. -/
theorem ratio_prefactor_at_zero_temperature (ps tau Lam : ℝ) (hps : 0 < ps) (htau : 0 < tau) (hne : 1 - ps * (√(1 - 0)) ^ 3 ≠ 0)
    (hne1 : Lam ≠ 0) (eLam : Lam = (1 - ps) * (1 + tau) / (ps * tau)) :
    ps * (√(1 - 0)) ^ 3 / (1 - ps * (√(1 - 0)) ^ 3) * (0 + tau) / (1 + tau) = 1 / Lam := by
  subst eLam
  grind

/-- For zero Weiss temperature and positive ps ≠ 1, the derivative of the prefactor rhoL with respect to t at t = 0 is ps/(1 − ps). -/
theorem ratio_prefactor_initial_slope_for_zero_weiss_temperature (ps : ℝ) (hps : 0 < ps) (hne : 1 - ps * (√(1 - 0)) ^ 3 ≠ 0) (hne1 : 1 - ps ≠ 0) :
    deriv (fun t ↦ ps * (√(1 - t)) ^ 3 / (1 - ps * (√(1 - t)) ^ 3) * (t + 0) / (1 + 0)) 0 = ps / (1 - ps) := by
  have hder : HasDerivAt (fun t ↦ ps * (√(1 - t)) ^ 3 / (1 - ps * (√(1 - t)) ^ 3) * (t + 0) / (1 + 0)) _ 0 :=
    (((((((hasDerivAt_id' _).const_sub 1).sqrt (by positivity)).fun_pow 3).const_mul ps).fun_div ((((((hasDerivAt_id' _).const_sub 1).sqrt (by positivity)).fun_pow 3).const_mul ps).const_sub 1) (by positivity)).fun_mul ((hasDerivAt_id' _).add_const 0)).div_const (1 + 0)
  rw [hder.deriv]
  ring

/-- For positive t and tau, the derivative of qq = (1 − ln t)(t + tau)/(1 + tau) with respect to t is −(tau + t·ln t)/(t·(1 + tau)). -/
theorem deriv_log_factor_over_curie_weiss_susceptibility (t tau : ℝ) (ht : 0 < t) (htau : 0 < tau) :
    deriv (fun t ↦ (1 - log t) * (t + tau) / (1 + tau)) t = (-(tau + t * log t)) / (t * (1 + tau)) := by
  have hder : HasDerivAt (fun t ↦ (1 - log t) * (t + tau) / (1 + tau)) _ t :=
    ((((hasDerivAt_id' _).log (by positivity)).const_sub 1).fun_mul ((hasDerivAt_id' _).add_const tau)).div_const (1 + tau)
  rw [hder.deriv]
  field_simp
  ring

end KnightShiftAnomalyInATwo
